import Mathlib

/-!
# Hard-cube model of trapping at a surface: impact and critical cube velocity

A molecule of mass m enters an attractive square well of depth D, fixed in the laboratory frame, and strikes a smooth, flat cube of mass M that moves along the surface normal. The impact is elastic and instantaneous, and no other force acts during it. Velocities are taken along the normal and are positive away from the surface.

The mass ratio is mu = m/M. Inside the well the molecule approaches with speed u, so its velocity before the impact is −u; afterwards it is vout. The cube velocity is V before the impact and cubeout after it. The escape speed is w = √(2D/m). The molecule counts as trapped if vout < w, which corresponds to cube velocities V below the critical value Vcrit.
-/

open Real

namespace HardCubeModelOfTrappingAt

/-- The velocities vout and cubeout after the impact give the same total normal momentum, divided by M, as the velocities −u and V before it. -/
theorem impact_conserves_momentum (mu u V cubeout vout : ℝ) (hmu : 0 < mu) (hu : 0 < u)
    (ecubeout : cubeout = ((1 - mu) * V - 2 * mu * u) / (1 + mu))
    (evout : vout = ((1 - mu) * u + 2 * V) / (1 + mu)) :
    mu * vout + cubeout = V - mu * u := by
  subst evout ecubeout
  field_simp
  ring

/-- The velocities after the impact give the same total kinetic energy of the normal motion, multiplied by 2/M, as those before it. -/
theorem impact_conserves_kinetic_energy (mu u V cubeout vout : ℝ) (hmu : 0 < mu) (hu : 0 < u)
    (ecubeout : cubeout = ((1 - mu) * V - 2 * mu * u) / (1 + mu))
    (evout : vout = ((1 - mu) * u + 2 * V) / (1 + mu)) :
    mu * vout ^ 2 + cubeout ^ 2 = V ^ 2 + mu * u ^ 2 := by
  subst evout ecubeout
  field_simp
  ring

/-- If the cube moves at the critical velocity Vcrit before the impact, the formula for the outgoing velocity of the molecule gives exactly the escape speed w. -/
theorem outgoing_velocity_at_critical_cube_velocity_eq_escape_speed (mu u w Vcrit : ℝ) (hmu : 0 < mu) (hu : 0 < u) (hw : 0 < w)
    (eVcrit : Vcrit = ((1 + mu) * w - (1 - mu) * u) / 2) :
    ((1 - mu) * u + 2 * Vcrit) / (1 + mu) = w := by
  subst eVcrit
  field_simp
  ring

/-- At the critical cube velocity, the relative speed at which molecule and cube approach each other is (1 + mu)(w + u)/2. -/
theorem approach_speed_at_critical_cube_velocity (mu u w Vcrit : ℝ) (hmu : 0 < mu) (hu : 0 < u) (hw : 0 < w)
    (eVcrit : Vcrit = ((1 + mu) * w - (1 - mu) * u) / 2) :
    Vcrit + u = (1 + mu) * (w + u) / 2 := by
  subst eVcrit
  ring

/-- When the speed of the molecule inside the well equals the escape speed w, the expression for the critical cube velocity reduces to mu·w. -/
theorem critical_cube_velocity_when_speed_in_well_eq_escape_speed (mu w : ℝ) (hmu : 0 < mu) (hw : 0 < w) :
    ((1 + mu) * w - (1 - mu) * w) / 2 = mu * w := by
  ring

end HardCubeModelOfTrappingAt
